import Mathlib

/-!
# Conducting path in a broken-down dielectric with node capacitance

A dielectric that has broken down is modelled as one conducting path with conductance G and voltage V. A supply of voltage v0 feeds it through a series resistor rs, and a capacitance cap lies in parallel with the path. The current balance at the node is cap·dV/dt = (v0 − V)/rs − G·V. While V exceeds the holding voltage vh, the path grows by dG/dt = kk·(V − vh), with growth coefficient kk. The start is at G = 0 and V = v0, with v0 > vh.

gfs is the conductance at which the divider of rs and the path alone puts vh across the path. tns is the time constant of the node voltage with G held at gfs. y = gfs − G is the conductance still missing to gfs, and r = (V − vh)/y is the ratio of excess voltage to missing conductance. At the start, r = rs·vh.
-/

open Real

namespace ConductingPathInABrokenDown

/-- With the path conductance at gfs, the node time constant cap/(1/rs + gfs) equals cap·rs·vh/v0. -/
theorem node_time_constant_at_holding_conductance (v0 vh rs cap gfs tns : ℝ) (hv0 : 0 < v0) (hvh : 0 < vh) (hrs : 0 < rs) (hcap : 0 < cap)
    (hne : 1 / rs + gfs ≠ 0) (egfs : gfs = (v0 - vh) / (rs * vh))
    (etns : tns = cap / (1 / rs + gfs)) :
    tns = cap * rs * vh / v0 := by
  subst etns egfs
  grind

/-- The rate of change of r, written out with the quotient rule from the current balance and the growth law, equals kk·r² − r·(1/rs + G)/cap + vh/cap, where G = gfs − y. -/
theorem rate_of_excess_voltage_to_missing_conductance_ratio (v0 vh rs kk cap y r gfs : ℝ) (hv0 : 0 < v0) (hvh : 0 < vh) (hrs : 0 < rs) (hkk : 0 < kk)
    (hcap : 0 < cap) (hy : 0 < y) (hr : 0 < r) (egfs : gfs = (v0 - vh) / (rs * vh)) :
    (((v0 - vh - r * y) / rs - (gfs - y) * (vh + r * y)) / cap + kk * r ^ 2 * y) / y = kk * r ^ 2 - r * (1 / rs + gfs - y) / cap + vh / cap := by
  subst egfs
  field_simp
  ring

/-- At G = 0 and r = rs·vh, the expression for the rate of change of r reduces to kk·(rs·vh)². -/
theorem ratio_rate_at_start (vh rs kk cap : ℝ) (hvh : 0 < vh) (hrs : 0 < rs) (hkk : 0 < kk) (hcap : 0 < cap) :
    kk * (rs * vh) ^ 2 - rs * vh / (rs * cap) + vh / cap = kk * (rs * vh) ^ 2 := by
  field_simp
  ring

end ConductingPathInABrokenDown
